import Mathlib

/-!
# Saturation curve and the temperature difference across a loop heat pipe wick

In a loop heat pipe, the vapour leaving the wick (temperature T_v, pressure p_v) and the compensation chamber (T_c, p_c) both lie on the saturation curve. The vapour is ideal, the latent heat is constant, and the liquid volume is neglected. The integrated saturation curve is taken as given: psat is the saturation pressure at absolute temperature T1, pr the saturation pressure at a reference temperature Tr, ms the mass of a molecule, ls the latent heat per unit mass, and ks Boltzmann's constant. The vapour density is ρ_v = ms·psat/(ks·T1).

The variable x = (p_v − p_c)/p_v is the pressure drop around the loop outside the wick divided by p_v, and a = ks·T_v/(ms·ls). On this curve, the relative temperature difference across the wick, (T_v − T_c)/T_v, is −a·ln(1 − x)/(1 − a·ln(1 − x)).
-/

open Real

namespace SaturationCurveAndTheTemperatureDifference

/-- The saturation pressure psat = pr·exp[(ms·ls/ks)(1/Tr − 1/T1)] has the derivative ρ_v·ls/T1 with respect to the temperature T1, where ρ_v = ms·psat/(ks·T1) is the ideal vapour density. -/
theorem ideal_vapour_saturation_curve_slope (T1 Tr pr ms ls ks psat : ℝ) (hT1 : 0 < T1) (hTr : 0 < Tr) (hpr : 0 < pr) (hms : 0 < ms)
    (hls : 0 < ls) (hks : 0 < ks)
    (epsat : psat = pr * exp (ms * ls / ks * (1 / Tr - 1 / T1))) :
    deriv (fun T1 ↦ pr * exp (ms * ls / ks * (1 / Tr - 1 / T1))) T1 = ms * psat / (ks * T1) * ls / T1 := by
  subst epsat
  have hder : HasDerivAt (fun T1 ↦ pr * exp (ms * ls / ks * (1 / Tr - 1 / T1))) _ T1 :=
    ((((hasDerivAt_const _ 1).fun_div (hasDerivAt_id' _) (by positivity)).const_sub (1 / Tr)).const_mul (ms * ls / ks)).exp.const_mul pr
  rw [hder.deriv]
  ring

/-- The relative temperature difference across the wick, −a·ln(1 − x)/(1 − a·ln(1 − x)), has the derivative a with respect to the relative pressure drop x at x = 0. -/
theorem relative_wick_temperature_difference_slope_at_zero_drop (a : ℝ) (ha : 0 < a) (hne : 1 - a * log (1 - 0) ≠ 0) :
    deriv (fun x ↦ (-a) * log (1 - x) / (1 - a * log (1 - x))) 0 = a := by
  have hder : HasDerivAt (fun x ↦ (-a) * log (1 - x) / (1 - a * log (1 - x))) _ 0 :=
    ((((hasDerivAt_id' _).const_sub 1).log (by positivity)).const_mul (-a)).fun_div (((((hasDerivAt_id' _).const_sub 1).log (by positivity)).const_mul a).const_sub 1) (by positivity)
  rw [hder.deriv]
  norm_num

end SaturationCurveAndTheTemperatureDifference
